import Mathlib

/-!
# Sensitivity of a CO/O front on Pt(111) to diffusion and threshold coverage

A planar front separates a CO-covered domain on the left from an O-covered domain on the right on a Pt(111) surface. The CO coverage u (CO per surface site) diffuses with coefficient Ds and changes by the local rate −ks·(u − a1)(u − a2)(u − a1 − w), where ks is the rate constant. The O-covered state has CO coverage a1, the threshold state a2, and the CO-covered state a1 + w, so w is the coverage difference between the two domains. The front velocity cs is positive when CO invades the O-covered domain. Its formula, cs = √(Ds·ks/2)·(2·a1 + w − 2·a2), is a premise, as are cs ≠ 0 and positive values of a1, a2, w, Ds and ks.
-/

open Real

namespace SensitivityOfACoOFront

/-- The logarithmic sensitivity of the front velocity to the CO diffusion coefficient, (Ds/cs)·∂cs/∂Ds, equals 1/2. The rate constant and the three coverages are held fixed. -/
theorem front_velocity_log_sensitivity_to_diffusion (a1 a2 w Ds ks cs : ℝ) (ha1 : 0 < a1) (ha2 : 0 < a2) (hw : 0 < w) (hDs : 0 < Ds)
    (hks : 0 < ks) (hne : cs ≠ 0) (ecs : cs = √(Ds * ks / 2) * (2 * a1 + w - 2 * a2)) :
    Ds * deriv (fun Ds ↦ √(Ds * ks / 2) * (2 * a1 + w - 2 * a2)) Ds / cs = 1 / 2 := by
  subst ecs
  have hder : HasDerivAt (fun Ds ↦ √(Ds * ks / 2) * (2 * a1 + w - 2 * a2)) _ Ds :=
    ((((hasDerivAt_id' _).mul_const ks).div_const 2).sqrt (by positivity)).mul_const (2 * a1 + w - 2 * a2)
  rw [hder.deriv]
  grind

/-- The logarithmic sensitivity of the front velocity to the threshold coverage, (a2/cs)·∂cs/∂a2, equals −2·a2/(2·a1 + w − 2·a2). The coverages of the two domains, the diffusion coefficient and the rate constant are held fixed. -/
theorem front_velocity_log_sensitivity_to_threshold (a1 a2 w Ds ks cs : ℝ) (ha1 : 0 < a1) (ha2 : 0 < a2) (hw : 0 < w) (hDs : 0 < Ds)
    (hks : 0 < ks) (hne : cs ≠ 0) (hne1 : 2 * a1 + w - 2 * a2 ≠ 0)
    (ecs : cs = √(Ds * ks / 2) * (2 * a1 + w - 2 * a2)) :
    a2 * deriv (fun a2 ↦ √(Ds * ks / 2) * (2 * a1 + w - 2 * a2)) a2 / cs = (-2) * a2 / (2 * a1 + w - 2 * a2) := by
  subst ecs
  have hder : HasDerivAt (fun a2 ↦ √(Ds * ks / 2) * (2 * a1 + w - 2 * a2)) _ a2 :=
    (((hasDerivAt_id' _).const_mul 2).const_sub (2 * a1 + w)).const_mul (√(Ds * ks / 2))
  rw [hder.deriv]
  field_simp

end SensitivityOfACoOFront
